import Mathlib

/-!
# Ion etch yield and impact energy after an oscillating sheath

Ions etch a film. In the first theorem, the yield (atoms removed per ion) at ion energy x is modelled as a(√x − √b) for x ≥ b, with constant coefficient a and threshold energy b. In the second, x is an ion energy and b the mean ion energy.

In the third, a singly charged ion of mass M starts from rest at phase φ₀ and crosses a collisionless sheath of fixed width s. The field is spatially uniform, and the voltage drop is V₀(1 + w sin φ), with phase φ of angular frequency ω and 0 < w < 1. The ion lands at phase t. Here z = √(2eV₀/M)/(ωs) and b = w² cos² φ₀ + 2w(sin t − sin φ₀). For 0 < z < 1, the impact energy divided by eV₀ is (√(1 + z²b/4) − zw cos(t)/2)².
-/

open Real

namespace IonEtchYieldAndImpactEnergy

/-- The yield expression a(√x − √b) has the derivative a/(2√b) with respect to the ion energy x at the threshold x = b. -/
theorem yield_slope_at_threshold (b a : ℝ) (hb : 0 < b) (ha : 0 < a) :
    deriv (fun x ↦ a * (√x - √b)) b = a / (2 * √b) := by
  have hder : HasDerivAt (fun x ↦ a * (√x - √b)) _ b :=
    (((hasDerivAt_id' _).sqrt (by positivity)).sub_const (√b)).const_mul a
  rw [hder.deriv]
  ring

/-- The tangent to the square root at the mean energy b, evaluated at the ion energy x, differs from √x by (√x − √b)²/(2√b). -/
theorem sqrt_tangent_gap_at_mean_energy (x b : ℝ) (hx : 0 < x) (hb : 0 < b) :
    √b + (x - b) / (2 * √b) - √x = (√x - √b) ^ 2 / (2 * √b) := by
  grind

/-- With b, t and w held fixed and b positive, the expression for the impact energy in units of eV₀ has the derivative −w cos t with respect to z at z = 0. -/
theorem impact_energy_deriv_at_zero (b t w : ℝ) (hb : 0 < b) (ht : 0 < t) (hw : 0 < w) :
    deriv (fun z ↦ (√(1 + z ^ 2 * b / 4) - z * w * cos t / 2) ^ 2) 0 = (-w) * cos t := by
  have hder : HasDerivAt (fun z ↦ (√(1 + z ^ 2 * b / 4) - z * w * cos t / 2) ^ 2) _ 0 :=
    (((((((hasDerivAt_id' _).fun_pow 2).mul_const b).div_const 4).const_add 1).sqrt (by positivity)).fun_sub ((((hasDerivAt_id' _).mul_const w).mul_const (cos t)).div_const 2)).fun_pow 2
  rw [hder.deriv]
  simp
  ring

end IonEtchYieldAndImpactEnergy
